import Mathlib

/-!
# Two non-interacting electrons on two sites: kinetic energy and site occupation

Two non-interacting electrons occupy two orthonormal orbitals, called sites, coupled by the hopping matrix element −t, with t > 0. The site energies are v₁ = −dv/2 and v₂ = +dv/2, so dv = v₂ − v₁. The occupation of site 1 is n, that of site 2 is 2 − n, and x = n − 1 describes the density. W = √(4t² + dv²) is the gap between the two one-electron levels ±W/2.

Two results are taken as premises and are not proved here. For 0 ≤ n ≤ 2, the least kinetic (hopping) energy of a state with density x is −2t√(1 − x²). The ground state has x = dv/W, so its occupation of site 2 is 1 − dv/W. The theorems are algebraic rewritings of these two expressions.
-/

open Real

namespace TwoNonInteractingElectronsOnTwo

/-- For t > 0 and an occupation n > 0 of site 1, the kinetic-energy expression −2t√(1 − x²) with x = n − 1 equals −2t√(n(2 − n)). -/
theorem kinetic_energy_in_terms_of_site_occupation (t n : ℝ) (ht : 0 < t) (hn : 0 < n) :
    (-2) * t * √(1 - (n - 1) ^ 2) = (-2) * t * √(n * (2 - n)) := by
  ring

/-- For t > 0 and W = √(4t² + dv²), with W and W(W + dv) nonzero, the expression 1 − dv/W for the ground-state occupation of site 2 equals 4t²/[W(W + dv)]. -/
theorem second_site_occupation_in_terms_of_level_gap (t dv W : ℝ) (ht : 0 < t) (hne : W ≠ 0) (hne1 : W * (W + dv) ≠ 0)
    (eW : W = √(4 * t ^ 2 + dv ^ 2)) :
    1 - dv / W = 4 * t ^ 2 / (W * (W + dv)) := by
  subst eW
  grind

end TwoNonInteractingElectronsOnTwo
